import Mathlib

/-!
# Nitrogen implanted in silicon with local swelling

Nitrogen ions are implanted into silicon. Each ion adds a fixed volume v where it stops, and the layer expands only along its normal. There is no sputtering, all ions are retained, and stopped ions do not move relative to the host. Depth x is measured from the moving surface, and P is the number of implanted ions per unit area. F(x), the fraction of ions that stop between the surface and depth x, does not depend on P.

Two forms of F occur. The exponential one is F = 1 − exp(−x/L) with decay length L. It gives the concentration (1 − q)/(v(1 − q + q exp(x/L))), where q = exp(−vP/L). The buried one is F = (exp z − 1)/(exp z + b), where z = x/s, b = exp(R/s), s is a width parameter and R is the depth at which dF/dx peaks.
-/

open Real

namespace NitrogenImplantedInSiliconWithLocal

/-- For the exponential form of F, the concentration formula evaluated at the surface, x = 0, gives (1 − exp(−vP/L))/v. -/
theorem surface_concentration_of_exponential_range (L v P : ℝ) (hL : 0 < L) (hv : 0 < v) (hP : 0 < P)
    (hne : v * (1 - exp ((-v) * P / L) + exp ((-v) * P / L) * exp (0 / L)) ≠ 0) :
    (1 - exp ((-v) * P / L)) / (v * (1 - exp ((-v) * P / L) + exp ((-v) * P / L) * exp (0 / L))) = (1 - exp ((-v) * P / L)) / v := by
  norm_num

/-- For the buried form, the derivative of the stopped fraction F with respect to the scaled depth z is (1 + b) exp z/(exp z + b)². -/
theorem deriv_buried_stopped_fraction (z b : ℝ) (hz : 0 < z) (hb : 0 < b) :
    deriv (fun z ↦ (exp z - 1) / (exp z + b)) z = (1 + b) * exp z / (exp z + b) ^ 2 := by
  have hder : HasDerivAt (fun z ↦ (exp z - 1) / (exp z + b)) _ z :=
    ((hasDerivAt_id' _).exp.sub_const 1).fun_div ((hasDerivAt_id' _).exp.add_const b) (by positivity)
  rw [hder.deriv]
  ring

/-- For the buried form, the derivative of (1 + b) ln(exp z − 1) − bz with respect to the scaled depth z is 1/F. -/
theorem deriv_antiderivative_eq_inv_buried_fraction (z b : ℝ) (hz : 0 < z) (hb : 0 < b) (hne : exp z - 1 ≠ 0) :
    deriv (fun z ↦ (1 + b) * log (exp z - 1) - b * z) z = (exp z + b) / (exp z - 1) := by
  have hder : HasDerivAt (fun z ↦ (1 + b) * log (exp z - 1) - b * z) _ z :=
    ((((hasDerivAt_id' _).exp.sub_const 1).log hne).const_mul (1 + b)).fun_sub ((hasDerivAt_id' _).const_mul b)
  rw [hder.deriv]
  field_simp
  ring

end NitrogenImplantedInSiliconWithLocal
